import Mathlib

/-!
# Carrier capture and lifetime for a single-level defect in p-type silicon

Identical, independent defects in p-type silicon each have one level, empty or filled with one electron. The non-degenerate carriers have densities n (electrons) and p (holes) and capture coefficients cn and cp. n1 and p1 are the electron and hole densities in the equilibrium at the same temperature where half the defects are filled. By detailed balance, a filled defect emits electrons at rate cn·n1 and an empty one holes at rate cp·p1, also under illumination. So a is the total rate at which an empty defect fills, b that at which a filled one empties, and f the filled fraction. The lifetime tauX is excess density over net recombination rate per volume, for equal excess densities, negligible equilibrium electrons and n·p ≫ n1·p1. Then p = p0 + n, with p0 the equilibrium hole density; k = cn/cp and tn = 1/(cn·defect density).
-/

open Real

namespace CarrierCaptureAndLifetimeForA

/-- If the filled fraction is f = a/(a + b), the net capture rate of electrons per defect equals that of holes. -/
theorem net_electron_capture_eq_net_hole_capture (n p n1 p1 cn cp a b f : ℝ) (hn : 0 < n) (hp : 0 < p) (hn1 : 0 < n1) (hp1 : 0 < p1)
    (hcn : 0 < cn) (hcp : 0 < cp) (ea : a = cn * n + cp * p1) (eb : b = cp * p + cn * n1)
    (ef : f = a / (a + b)) :
    cn * (n * (1 - f) - n1 * f) = cp * (p * f - p1 * (1 - f)) := by
  subst ef eb ea
  field_simp
  ring

/-- If the filled fraction is f = a/(a + b), the net electron capture rate per defect is cn·cp·(n·p − n1·p1)/(a + b). -/
theorem net_electron_capture_rate_per_defect (n p n1 p1 cn cp a b f : ℝ) (hn : 0 < n) (hp : 0 < p) (hn1 : 0 < n1) (hp1 : 0 < p1)
    (hcn : 0 < cn) (hcp : 0 < cp) (ea : a = cn * n + cp * p1) (eb : b = cp * p + cn * n1)
    (ef : f = a / (a + b)) :
    cn * (n * (1 - f) - n1 * f) = cn * cp * (n * p - n1 * p1) / (a + b) := by
  subst ef eb ea
  field_simp
  ring

/-- The lifetime tn·(p0 + n + p1 + k·(n + n1))/(p0 + n) can be written as a linear expression in the electron-to-hole density ratio n/(p0 + n). Its intercept is tn·(1 + k·n1/p0 + p1/p0) and its slope is tn·(k − k·n1/p0 − p1/p0). -/
theorem lifetime_linear_in_electron_hole_ratio (n n1 p1 p0 k tn tauX : ℝ) (hn : 0 < n) (hn1 : 0 < n1) (hp1 : 0 < p1) (hp0 : 0 < p0)
    (hk : 0 < k) (htn : 0 < tn) (etauX : tauX = tn * (p0 + n + p1 + k * (n + n1)) / (p0 + n)) :
    tauX = tn * (1 + k * n1 / p0 + p1 / p0 + n / (p0 + n) * (k - k * n1 / p0 - p1 / p0)) := by
  subst etauX
  field_simp
  ring

end CarrierCaptureAndLifetimeForA
